import Mathlib

/-!
# Exclusive-or and shared bias of two ferroelectric random bits

A ferroelectric domain is reset to the same state before each trial and then receives a voltage pulse. The trial gives the bit 1 if the domain has switched and 0 if it has not. The bias of a bit is its probability of being 1, minus 1/2. For given pulse voltages, the outcomes of different trials are independent.

In the first theorem, b and d are the biases of two bits at given pulse voltages. In the second, two trials share an unknown voltage error, which gives both bits the bias b or both the bias −b, each case with probability 1/2.
-/

open Real

namespace ExclusiveOrAndSharedBiasOf

/-- The exclusive-or of two independent bits with biases b and d has the bias −2bd. -/
theorem xor_bias_of_two_independent_bits (b d : ℝ) :
    (1 / 2 + b) * (1 / 2 - d) + (1 / 2 - b) * (1 / 2 + d) - 1 / 2 = (-2) * b * d := by
  ring

/-- If two bits share a bias that is b or −b with equal probability, and are independent for each of these values, then both are 1 with probability 1/4 + b². -/
theorem prob_both_one_with_shared_random_bias (b : ℝ) :
    (1 / 2 + b) ^ 2 / 2 + (1 / 2 - b) ^ 2 / 2 = 1 / 4 + b ^ 2 := by
  ring

end ExclusiveOrAndSharedBiasOf
